import Mathlib

/-!
# Carrier currents and density profile in a forward-biased p-i-n diode

A steady forward current crosses the undoped layer of a p-i-n diode, from the p contact (x=0) to the n contact (x=W). The plasma is neutral, mobilities are constant, and the Einstein relation holds.

Here jj is the current density divided by the elementary charge q; mA and mB are the electron and hole mobilities; vt=kT/q is the thermal voltage; nn is the density n of either carrier; gr=dn/dx; Efld is the electric field; ss=mA/(mA+mB). All but Efld are assumed positive. The first two theorems assume the ohmic plus Dember field
Efld = jj/((mA+mB)·nn) − vt·(mA−mB)/(mA+mB)·gr/nn.

With net radiative recombination rate bn² and each contact passing only one carrier type, n/n₀ ≈ 1+η·u₁ for small η=W²bn₀/D, where n₀=√(jj/(bW)) and D=2·vt·mA·mB/(mA+mB) is the ambipolar diffusion coefficient. The last two theorems take as given the first-order profile
u₁(ξ) = ξ²/2 − ss·ξ + ss/2 − 1/6, with ξ=x/W.
-/

open Real

namespace CarrierCurrentsAndDensityProfileIn

/-- With the ohmic plus Dember field, the drift and diffusion currents of electrons and holes, divided by q, add up to jj. -/
theorem drift_and_diffusion_sum_to_total_current (jj mA mB vt nn gr Efld : ℝ) (hjj : 0 < jj) (hmA : 0 < mA) (hmB : 0 < mB) (hvt : 0 < vt)
    (hnn : 0 < nn) (hgr : 0 < gr)
    (eEfld : Efld = jj / ((mA + mB) * nn) - vt * (mA - mB) / (mA + mB) * gr / nn) :
    (mA + mB) * nn * Efld + (mA - mB) * vt * gr = jj := by
  subst eEfld
  field_simp
  ring

/-- With the ohmic plus Dember field, the drift and diffusion flux of holes equals the share mB/(mA+mB) of jj minus the ambipolar diffusion coefficient times the density gradient. -/
theorem hole_flux_in_ambipolar_form (jj mA mB vt nn gr Efld : ℝ) (hjj : 0 < jj) (hmA : 0 < mA) (hmB : 0 < mB) (hvt : 0 < vt)
    (hnn : 0 < nn) (hgr : 0 < gr)
    (eEfld : Efld = jj / ((mA + mB) * nn) - vt * (mA - mB) / (mA + mB) * gr / nn) :
    mB * nn * Efld - mB * vt * gr = mB / (mA + mB) * jj - 2 * vt * mA * mB / (mA + mB) * gr := by
  subst eEfld
  field_simp
  ring

/-- The first-order density profile at the p contact minus its value at the n contact is u₁(0) − u₁(1) = ss − 1/2. -/
theorem first_order_profile_contact_difference (ss : ℝ) (hss : 0 < ss) :
    0 ^ 2 / 2 - ss * 0 + ss / 2 - 1 / 6 - (1 ^ 2 / 2 - ss * 1 + ss / 2 - 1 / 6) = ss - 1 / 2 := by
  ring

/-- The values of the first-order density profile at the two contacts add up to u₁(0) + u₁(1) = 1/6, independently of the electron share ss of the total mobility. -/
theorem first_order_profile_contact_sum (ss : ℝ) (hss : 0 < ss) :
    0 ^ 2 / 2 - ss * 0 + ss / 2 - 1 / 6 + (1 ^ 2 / 2 - ss * 1 + ss / 2 - 1 / 6) = 1 / 6 := by
  ring

end CarrierCurrentsAndDensityProfileIn
